import Mathlib

/-!
# Marginal coupling and exponents of the logarithms in the four-dimensional O(n) model

Under renormalisation, with the cutoff enlarged by the factor e^s, a marginal coupling u obeys du/ds = −Bs·u² to second order. In the first theorem, us is its initial value and Ls = 1+Bs·us·s.

In four dimensions, a field φ with ns components and magnitude Ms has the potential V = g + ts·φ² + us·(φ²)² − h·φ₁. Here ts and us are running coefficients, g is field-independent and h is the ordering field. The flow of V subtracts W₂, half the sum of the squared eigenvalues of its Hessian. These are taken as given: 2ts+12us·Ms² along φ, and 2ts+4us·Ms² in each of the ns−1 transverse directions.

The resulting flow multiplies the exponential growth of ts by Ls^(−p4), where p4 = (ns+2)/(ns+8). For ns ≠ 4, the singular free energy contains Ls^q4, where q4 = (4−ns)/(ns+8).
-/

open Real

namespace MarginalCouplingAndExponentsOfThe

/-- For positive s, Bs and us, the running coupling us/(1 + Bs·us·s) has derivative −Bs·(us/Ls)² with respect to s, that is, −Bs times its own square. -/
theorem marginal_coupling_solves_flow_equation (s Bs us Ls : ℝ) (hs : 0 < s) (hBs : 0 < Bs) (hus : 0 < us) (eLs : Ls = 1 + Bs * us * s) :
    deriv (fun s ↦ us / (1 + Bs * us * s)) s = (-Bs) * (us / Ls) ^ 2 := by
  subst eLs
  have hder : HasDerivAt (fun s ↦ us / (1 + Bs * us * s)) _ s :=
    (hasDerivAt_const _ us).fun_div (((hasDerivAt_id' _).const_mul (Bs * us)).const_add 1) (by positivity)
  rw [hder.deriv]
  field_simp
  ring

/-- For positive us, ts, Ms and ns, half the sum of the squares of the longitudinal eigenvalue and the ns − 1 transverse eigenvalues equals 2·ns·ts² + 8(ns + 2)·ts·us·Ms² + 8(ns + 8)·us²·Ms⁴. -/
theorem half_sum_of_squared_hessian_eigenvalues_expansion (us ts Ms ns : ℝ) (hus : 0 < us) (hts : 0 < ts) (hMs : 0 < Ms) (hns : 0 < ns) :
    ((2 * ts + 12 * us * Ms ^ 2) ^ 2 + (ns - 1) * (2 * ts + 4 * us * Ms ^ 2) ^ 2) / 2 = 2 * ns * ts ^ 2 + 8 * (ns + 2) * ts * us * Ms ^ 2 + 8 * (ns + 8) * us ^ 2 * Ms ^ 4 := by
  ring

/-- For positive ns, the exponents p4 = (ns + 2)/(ns + 8) and q4 = (4 − ns)/(ns + 8) satisfy 1 − 2·p4 = q4. -/
theorem free_energy_log_exponent_eq_one_sub_two_p (ns p4 q4 : ℝ) (hns : 0 < ns) (ep4 : p4 = (ns + 2) / (ns + 8))
    (eq4 : q4 = (4 - ns) / (ns + 8)) :
    1 - 2 * p4 = q4 := by
  subst eq4 ep4
  field_simp
  ring

end MarginalCouplingAndExponentsOfThe
